import Mathlib

/-!
# Threshold equations of the non-crossing approximation for the infinite-U Anderson impurity

An infinite-U Anderson impurity with n flavours is treated in the non-crossing approximation at zero temperature, with infinitely wide flat bands (density of states ρ, hybridisation V, γ = ρV²). At distance x below the threshold energy, the resolvents G₀ and G₁ of the empty and singly occupied states define w = −1/(γG₀) and s = −1/(γG₁). The premises are γ·dw/dx = 1+n/s and γ·ds/dx = 1+1/w, hence dw/ds = (1+n/s)·w/(1+w). The Boltzmann-weighted spectra a₀ and a₁ of these states give the integrated weights u₀ = n∫₀ˣa₁dx′ and u₁ = ∫₀ˣa₀dx′, which obey du₀/ds = n·w·u₁/(s²(1+w)) and du₁/ds = u₀/(w(1+w)). J stands for ∫₀ˢw/(1+w)³ds′, so dJ/ds = w/(1+w)³. In the theorems, s, w, J and n are independent positive reals, and the chain-rule factors are written out.
-/

open Real

namespace ThresholdEquationsOfTheNonCrossing

/-- With the rates γ·dw/dx = 1+n/s and γ·ds/dx = 1+1/w inserted in the chain rule, w + ln w and s + n·ln s change at the same rate with x. -/
theorem resolvent_log_combinations_change_at_equal_rates (s w n : ℝ) (hs : 0 < s) (hw : 0 < w) (hn : 0 < n) :
    deriv (fun w ↦ w + log w) w * (1 + n / s) = deriv (fun s ↦ s + n * log s) s * (1 + 1 / w) := by
  have hder1 : HasDerivAt (fun w ↦ w + log w) _ w :=
    (hasDerivAt_id' _).fun_add ((hasDerivAt_id' _).log (by positivity))
  have hder2 : HasDerivAt (fun s ↦ s + n * log s) _ s :=
    (hasDerivAt_id' _).fun_add (((hasDerivAt_id' _).log (by positivity)).const_mul n)
  rw [hder1.deriv, hder2.deriv]
  ring

/-- The pair u₁ = J·(1+w)/w, u₀ = w/(1+w) − (1+n/s)·J satisfies du₁/ds = u₀/(w(1+w)). The derivative is formed by the chain rule with dw/ds = (1+n/s)·w/(1+w) and dJ/ds = w/(1+w)³. -/
theorem first_solution_satisfies_u1_equation (s w J n : ℝ) (hs : 0 < s) (hw : 0 < w) (hJ : 0 < J) (hn : 0 < n) :
    deriv (fun w ↦ (1 + w) / w * J) w * (1 + n / s) * w / (1 + w) + deriv (fun J ↦ (1 + w) / w * J) J * w / (1 + w) ^ 3 = (w / (1 + w) - (1 + n / s) * J) / (w * (1 + w)) := by
  have hder1 : HasDerivAt (fun w ↦ (1 + w) / w * J) _ w :=
    (((hasDerivAt_id' _).const_add 1).fun_div (hasDerivAt_id' _) (by positivity)).mul_const J
  have hder2 : HasDerivAt (fun J ↦ (1 + w) / w * J) _ J :=
    (hasDerivAt_id' _).const_mul ((1 + w) / w)
  rw [hder1.deriv, hder2.deriv]
  field_simp
  ring

/-- The pair u₁ = (1+w)/w, u₀ = −(1+n/s) satisfies du₁/ds = u₀/(w(1+w)). The derivative is formed by the chain rule with dw/ds = (1+n/s)·w/(1+w). -/
theorem second_solution_satisfies_u1_equation (s w n : ℝ) (hs : 0 < s) (hw : 0 < w) (hn : 0 < n) :
    deriv (fun w ↦ (1 + w) / w) w * (1 + n / s) * w / (1 + w) = (-(1 + n / s)) / (w * (1 + w)) := by
  have hder : HasDerivAt (fun w ↦ (1 + w) / w) _ w :=
    ((hasDerivAt_id' _).const_add 1).fun_div (hasDerivAt_id' _) (by positivity)
  rw [hder.deriv]
  field_simp
  ring

/-- The pair u₁ = (1+w)/w, u₀ = −(1+n/s) satisfies du₀/ds = n·w·u₁/(s²(1+w)). -/
theorem second_solution_satisfies_u0_equation (s w n : ℝ) (hs : 0 < s) (hw : 0 < w) (hn : 0 < n) :
    deriv (fun s ↦ -(1 + n / s)) s = n * w * ((1 + w) / w) / (s ^ 2 * (1 + w)) := by
  have hder : HasDerivAt (fun s ↦ -(1 + n / s)) _ s :=
    (((hasDerivAt_const _ n).fun_div (hasDerivAt_id' _) (by positivity)).const_add 1).fun_neg
  rw [hder.deriv]
  field_simp
  ring

end ThresholdEquationsOfTheNonCrossing
